import Mathlib

/-!
# Dispersion coefficient C₈ in a closure model and the contact value of the damped dispersion energy

Atoms A and B, a distance R apart, each have one s electron and a rigid core. Their Coulomb interaction, without overlap or exchange, is expanded in 1/R and taken to second order, with one closure energy per atom for all dipole and quadrupole excitations. The dispersion energy is −C₆/R⁶ − C₈/R⁸ (atomic units), with C₆ = 6(ma/3)(mb/3)/dd and C₈ = 15[(pa·ma/5)(mb/3) + (ma/3)(pb·mb/5)]/dd. Here ma, mb are the moments ⟨r²⟩ of A, B; pa, pb their ratios ⟨r⁴⟩/⟨r²⟩; dd the sum of both closure energies.

Rational (Becke–Johnson) damping defines E(R) = −s₆C₆/(R⁶+f⁶) − s₈C₈/(R⁸+f⁸), with f = a₁R₀+a₂. Here y is R₀ = √(C₈/C₆), the distance where both undamped terms are equal; K6 is C₆; t6, t8 are the scale factors s₆, s₈; b1 is the number a₁; b2 is the length a₂. All variables are positive.
-/

open Real

namespace DispersionCoefficientCInAClosure

/-- The quotient C₈/C₆ of the closure expressions equals three times the arithmetic mean of the two atoms' ratios ⟨r⁴⟩/⟨r²⟩, independently of the closure energies. -/
theorem closure_c8_over_c6_eq_three_times_arithmetic_mean (pa pb ma mb dd : ℝ) (hpa : 0 < pa) (hpb : 0 < pb) (hma : 0 < ma) (hmb : 0 < mb)
    (hdd : 0 < dd) :
    15 * (pa * ma / 5 * (mb / 3) + ma / 3 * (pb * mb / 5)) / dd / (6 * (ma / 3) * (mb / 3) / dd) = 3 * (pa + pb) / 2 := by
  field_simp
  ring

/-- At fixed C₆, the depth of the damped energy at R = 0, |E(0)| = C₆(s₆/f⁶ + s₈R₀²/f⁸) with f = a₁R₀ + a₂, has the derivative −C₆[6a₁s₆f² + 2s₈R₀(3a₁R₀ − a₂)]/f⁹ with respect to R₀. -/
theorem deriv_damped_depth_at_zero_distance_wrt_r0 (y K6 t6 t8 b1 b2 : ℝ) (hy : 0 < y) (hK6 : 0 < K6) (ht6 : 0 < t6) (ht8 : 0 < t8)
    (hb1 : 0 < b1) (hb2 : 0 < b2) :
    deriv (fun y ↦ K6 * (t6 / (b1 * y + b2) ^ 6 + t8 * y ^ 2 / (b1 * y + b2) ^ 8)) y = (-K6) * (6 * b1 * t6 * (b1 * y + b2) ^ 2 + 2 * t8 * y * (3 * b1 * y - b2)) / (b1 * y + b2) ^ 9 := by
  have hder : HasDerivAt (fun y ↦ K6 * (t6 / (b1 * y + b2) ^ 6 + t8 * y ^ 2 / (b1 * y + b2) ^ 8)) _ y :=
    (((hasDerivAt_const _ t6).fun_div ((((hasDerivAt_id' _).const_mul b1).add_const b2).fun_pow 6) (by positivity)).fun_add ((((hasDerivAt_id' _).fun_pow 2).const_mul t8).fun_div ((((hasDerivAt_id' _).const_mul b1).add_const b2).fun_pow 8) (by positivity))).const_mul K6
  rw [hder.deriv]
  field_simp
  ring

end DispersionCoefficientCInAClosure
